import Mathlib

/-!
# De Broglie waves of a relativistic free particle

A free particle of mass ms moves along x at speed v = b·cs, where cs is the speed of light; g = 1/√(1−b²). The premises are energy E = g·ms·cs², momentum p = g·ms·v, a plane wave with frame-independent phase kx − ωt, and E = hb·ω in every inertial frame, hb being the reduced Planck constant. These give p = hb·k for the wave number k. The angular frequency ω is written w or om; wr is its rest value ms·cs²/hb. A second frame moves at speed bu·cs, with gu = 1/√(1−bu²). The positive numbers xp and tp are an event's position and time: in the second frame for the Lorentz transformation, in the laboratory for the rest-frame time identity. Finally, ep = g − 1 is kinetic energy K divided by rest energy, and dKs is the fraction by which the wavelength falls below 2π·hb/√(2·ms·K).
-/

open Real

namespace DeBroglieWavesOfARelativistic

/-- The energy E = g·ms·cs² and momentum p = g·ms·b·cs satisfy E² − cs²·p² = ms²·cs⁴. -/
theorem energy_momentum_relation (cs ms b g : ℝ) (hcs : 0 < cs) (hms : 0 < ms) (hb : 0 < b) (hne : √(1 - b ^ 2) ≠ 0)
    (eg : g = 1 / √(1 - b ^ 2)) :
    (g * ms * cs ^ 2) ^ 2 - cs ^ 2 * (g * ms * b * cs) ^ 2 = ms ^ 2 * cs ^ 4 := by
  subst eg
  grind

/-- Written in the coordinates xp, tp of the moving frame, the phase k·x − w·t takes the form k′·xp − w′·tp, with k′ = gu·(k − bu·w/cs) and w′ = gu·(w − bu·cs·k). -/
theorem phase_under_lorentz_transformation (k w cs xp tp bu gu : ℝ) (hk : 0 < k) (hw : 0 < w) (hcs : 0 < cs) (hxp : 0 < xp)
    (htp : 0 < tp) (hbu : 0 < bu) (hne : √(1 - bu ^ 2) ≠ 0) (egu : gu = 1 / √(1 - bu ^ 2)) :
    k * gu * (xp + bu * cs * tp) - w * gu * (tp + bu * xp / cs) = gu * (k - bu * w / cs) * xp - gu * (w - bu * cs * k) * tp := by
  subst egu
  ring

/-- For wave number g·wr·b/cs and angular frequency g·wr, the phase at laboratory position xp and time tp equals −wr times the rest-frame time g·(tp − b·xp/cs). -/
theorem phase_eq_neg_rest_frequency_mul_rest_frame_time (wr cs xp tp b g : ℝ) (hwr : 0 < wr) (hcs : 0 < cs) (hxp : 0 < xp) (htp : 0 < tp)
    (hb : 0 < b) (hne : √(1 - b ^ 2) ≠ 0) (eg : g = 1 / √(1 - b ^ 2)) :
    g * wr * b / cs * xp - g * wr * tp = (-wr) * g * (tp - b * xp / cs) := by
  subst eg
  ring

/-- For the dispersion relation om = √(cs²·k² + (ms·cs²/hb)²) and k > 0, the phase velocity om/k times the group velocity d(om)/dk equals cs². -/
theorem phase_velocity_mul_group_velocity_eq_light_speed_sq (k cs hb ms om : ℝ) (hk : 0 < k) (hcs : 0 < cs) (hhb : 0 < hb) (hms : 0 < ms)
    (eom : om = √(cs ^ 2 * k ^ 2 + (ms * cs ^ 2 / hb) ^ 2)) :
    om / k * deriv (fun k ↦ √(cs ^ 2 * k ^ 2 + (ms * cs ^ 2 / hb) ^ 2)) k = cs ^ 2 := by
  subst eom
  have hder : HasDerivAt (fun k ↦ √(cs ^ 2 * k ^ 2 + (ms * cs ^ 2 / hb) ^ 2)) _ k :=
    ((((hasDerivAt_id' _).fun_pow 2).const_mul (cs ^ 2)).add_const ((ms * cs ^ 2 / hb) ^ 2)).sqrt (by positivity)
  rw [hder.deriv]
  field_simp
  ring

/-- The kinetic energy (g − 1)·ms·cs² equals g²·ms·v²/(g + 1), where v = b·cs. -/
theorem kinetic_energy_in_terms_of_speed (cs ms b g : ℝ) (hcs : 0 < cs) (hms : 0 < ms) (hb : 0 < b) (hne : √(1 - b ^ 2) ≠ 0)
    (hne1 : g + 1 ≠ 0) (eg : g = 1 / √(1 - b ^ 2)) :
    (g - 1) * ms * cs ^ 2 = g ^ 2 * ms * (b * cs) ^ 2 / (g + 1) := by
  subst eg
  grind

/-- The fraction 1 − 1/(1 + ep), by which the wavelength is shorter than the nonrelativistic one at the same speed, equals ep/(1 + ep). -/
theorem wavelength_shortening_at_fixed_speed (ep : ℝ) (hep : 0 < ep) :
    1 - 1 / (1 + ep) = ep / (1 + ep) := by
  field_simp
  ring

/-- With s = √(1 + ep/2), the fraction dKs = 1 − 1/s, by which the wavelength is shorter than the nonrelativistic one at the same kinetic energy, equals ep/(2s(s + 1)). -/
theorem wavelength_shortening_at_fixed_kinetic_energy (ep dKs : ℝ) (hep : 0 < ep) (edKs : dKs = 1 - 1 / √(1 + ep / 2)) :
    dKs = ep / (2 * √(1 + ep / 2) * (√(1 + ep / 2) + 1)) := by
  subst edKs
  grind

end DeBroglieWavesOfARelativistic
